import Mathlib

/-!
# Exchange constants of the ANNNI model in mean-field theory

In the axial next-nearest-neighbour Ising (ANNNI) model, spins s = ±1 sit on a simple cubic lattice. Each bond has energy −A·s·s′ between nearest neighbours within a layer, −B·s·s′ between axial nearest neighbours and +k·B·s·s′ between axial second neighbours. x is the cosine of the axial wave number, at zero in-plane wave vector.

Three readings determine the couplings in mean-field theory: the ordering temperature t, the Curie–Weiss temperature u, and the axial wave number y at the onset of order, in radians per layer. Divided by Boltzmann's constant, the axial coupling B is f1 = (t − u) cos y / (1 − cos y)², and the in-plane coupling A is (u − (t − u)(4 cos y − 1) / (2(1 − cos y)²)) / 4.
-/

open Real

namespace ExchangeConstantsOfTheAnnniModel

/-- The Fourier transform of the couplings, as a function of the cosine x of the axial wave number, equals a constant minus 4kB times the square of x − 1/(4k). -/
theorem coupling_transform_complete_square (x k A B : ℝ) (hx : 0 < x) (hk : 0 < k) (hA : 0 < A) (hB : 0 < B) :
    4 * A + 2 * B * x - 2 * k * B * (2 * x ^ 2 - 1) = 4 * A + B * (2 * k + 1 / (4 * k)) - 4 * k * B * (x - 1 / (4 * k)) ^ 2 := by
  field_simp
  ring

/-- The derivative of the inferred axial coupling f1 with respect to the onset wave number y, at fixed temperatures t and u, is −f1 sin y (1 + cos y) / (cos y (1 − cos y)). -/
theorem deriv_axial_coupling_wave_number (t u y f1 : ℝ) (ht : 0 < t) (hu : 0 < u) (hy : 0 < y) (hne : (1 - cos y) ^ 2 ≠ 0)
    (hne1 : cos y * (1 - cos y) ≠ 0) (ef1 : f1 = (t - u) * cos y / (1 - cos y) ^ 2) :
    deriv (fun y ↦ (t - u) * cos y / (1 - cos y) ^ 2) y = (-f1) * sin y * (1 + cos y) / (cos y * (1 - cos y)) := by
  subst ef1
  have hder : HasDerivAt (fun y ↦ (t - u) * cos y / (1 - cos y) ^ 2) _ y :=
    ((hasDerivAt_id' _).cos.const_mul (t - u)).fun_div (((hasDerivAt_id' _).cos.const_sub 1).fun_pow 2) hne
  rw [hder.deriv]
  grind

/-- The derivative of the inferred in-plane coupling, divided by Boltzmann's constant, with respect to the onset wave number y at fixed t and u is (t − u) sin y (1 + 2 cos y) / (4(1 − cos y)³). -/
theorem deriv_in_plane_coupling_wave_number (t u y : ℝ) (ht : 0 < t) (hu : 0 < u) (hy : 0 < y) (hne : 2 * (1 - cos y) ^ 2 ≠ 0)
    (hne1 : 4 * (1 - cos y) ^ 3 ≠ 0) :
    deriv (fun y ↦ (u - (t - u) * (4 * cos y - 1) / (2 * (1 - cos y) ^ 2)) / 4) y = (t - u) * sin y * (1 + 2 * cos y) / (4 * (1 - cos y) ^ 3) := by
  have hder : HasDerivAt (fun y ↦ (u - (t - u) * (4 * cos y - 1) / (2 * (1 - cos y) ^ 2)) / 4) _ y :=
    ((((((hasDerivAt_id' _).cos.const_mul 4).sub_const 1).const_mul (t - u)).fun_div ((((hasDerivAt_id' _).cos.const_sub 1).fun_pow 2).const_mul 2) hne).const_sub u).div_const 4
  rw [hder.deriv]
  grind

/-- The derivative of the inferred in-plane coupling, divided by Boltzmann's constant, with respect to the Curie–Weiss temperature u at fixed t and y is (1 + g)/4, where g = (4 cos y − 1) / (2(1 − cos y)²). -/
theorem deriv_in_plane_coupling_curie_weiss_temperature (t u y : ℝ) (ht : 0 < t) (hu : 0 < u) (hy : 0 < y) (hne : 2 * (1 - cos y) ^ 2 ≠ 0) :
    deriv (fun u ↦ (u - (t - u) * (4 * cos y - 1) / (2 * (1 - cos y) ^ 2)) / 4) u = (1 + (4 * cos y - 1) / (2 * (1 - cos y) ^ 2)) / 4 := by
  have hder : HasDerivAt (fun u ↦ (u - (t - u) * (4 * cos y - 1) / (2 * (1 - cos y) ^ 2)) / 4) _ u :=
    ((hasDerivAt_id' _).fun_sub ((((hasDerivAt_id' _).const_sub t).mul_const (4 * cos y - 1)).div_const (2 * (1 - cos y) ^ 2))).div_const 4
  rw [hder.deriv]
  ring

/-- The derivative of the ratio of in-plane to axial coupling with respect to the Curie–Weiss temperature u, at fixed t and y, is t(1 − cos y)² / (4 cos y (t − u)²). -/
theorem deriv_coupling_ratio_curie_weiss_temperature (t u y : ℝ) (ht : 0 < t) (hu : 0 < u) (hy : 0 < y)
    (hne : (t - u) * cos y / (1 - cos y) ^ 2 ≠ 0) (hne1 : 2 * (1 - cos y) ^ 2 ≠ 0)
    (hne2 : (1 - cos y) ^ 2 ≠ 0) (hne3 : 4 * cos y * (t - u) ^ 2 ≠ 0) :
    deriv (fun u ↦ (u - (t - u) * (4 * cos y - 1) / (2 * (1 - cos y) ^ 2)) / 4 / ((t - u) * cos y / (1 - cos y) ^ 2)) u = (1 - cos y) ^ 2 / (4 * cos y * (t - u) ^ 2) * t := by
  have hder : HasDerivAt (fun u ↦ (u - (t - u) * (4 * cos y - 1) / (2 * (1 - cos y) ^ 2)) / 4 / ((t - u) * cos y / (1 - cos y) ^ 2)) _ u :=
    (((hasDerivAt_id' _).fun_sub ((((hasDerivAt_id' _).const_sub t).mul_const (4 * cos y - 1)).div_const (2 * (1 - cos y) ^ 2))).div_const 4).fun_div ((((hasDerivAt_id' _).const_sub t).mul_const (cos y)).div_const ((1 - cos y) ^ 2)) hne
  rw [hder.deriv]
  field_simp
  ring

/-- The derivative of the ratio of in-plane to axial coupling with respect to the ordering temperature t, at fixed u and y, is −u(1 − cos y)² / (4 cos y (t − u)²). -/
theorem deriv_coupling_ratio_ordering_temperature (t u y : ℝ) (ht : 0 < t) (hu : 0 < u) (hy : 0 < y)
    (hne : (t - u) * cos y / (1 - cos y) ^ 2 ≠ 0) (hne1 : 2 * (1 - cos y) ^ 2 ≠ 0)
    (hne2 : (1 - cos y) ^ 2 ≠ 0) (hne3 : 4 * cos y * (t - u) ^ 2 ≠ 0) :
    deriv (fun t ↦ (u - (t - u) * (4 * cos y - 1) / (2 * (1 - cos y) ^ 2)) / 4 / ((t - u) * cos y / (1 - cos y) ^ 2)) t = (-(1 - cos y) ^ 2) / (4 * cos y * (t - u) ^ 2) * u := by
  have hder : HasDerivAt (fun t ↦ (u - (t - u) * (4 * cos y - 1) / (2 * (1 - cos y) ^ 2)) / 4 / ((t - u) * cos y / (1 - cos y) ^ 2)) _ t :=
    ((((((hasDerivAt_id' _).sub_const u).mul_const (4 * cos y - 1)).div_const (2 * (1 - cos y) ^ 2)).const_sub u).div_const 4).fun_div ((((hasDerivAt_id' _).sub_const u).mul_const (cos y)).div_const ((1 - cos y) ^ 2)) hne
  rw [hder.deriv]
  grind

end ExchangeConstantsOfTheAnnniModel
